import Mathlib

/-!
# Population difference and gap of a biased double well with unequal well frequencies

A particle moves in the double well V₀(x²/a² − 1)² + εx/(2a), with lower well L and upper well R. Tunnelling is treated as a gas of independent, instantaneous kinks, each contributing a factor K > 0 held at its ε = 0 value. Well energies are kept to first order in ε.

With well frequencies ω_L and ω_R, the well energies are uL = ħω_L/2 − ε/2 and uR = ħω_R/2 + ε/2, and kk = ħK. The ground-state energy is E₋ = (uL + uR)/2 − √((uR − uL)² + 4kk²)/2. Its derivatives with respect to uL and uR are the populations of L and R.

Further, g0 = ε is the bias and d0 = 2ħK the unbiased splitting. Unequal frequencies reduce the effective bias uR − uL to g0(1 − z), where z = 3ħω/(32V₀) and ω is the unbiased well frequency.
-/

open Real

namespace PopulationDifferenceAndGapOfA

/-- For positive uL, uR and kk, the ground-state population difference ∂E₋/∂uL − ∂E₋/∂uR equals the effective bias uR − uL divided by the gap √((uR − uL)² + 4kk²). -/
theorem population_difference_eq_effective_bias_div_gap (uL uR kk : ℝ) (huL : 0 < uL) (huR : 0 < uR) (hkk : 0 < kk)
    (hne : √((uR - uL) ^ 2 + 4 * kk ^ 2) ≠ 0) :
    deriv (fun uL ↦ (uL + uR) / 2 - √((uR - uL) ^ 2 + 4 * kk ^ 2) / 2) uL - deriv (fun uR ↦ (uL + uR) / 2 - √((uR - uL) ^ 2 + 4 * kk ^ 2) / 2) uR = (uR - uL) / √((uR - uL) ^ 2 + 4 * kk ^ 2) := by
  have hder1 : HasDerivAt (fun uL ↦ (uL + uR) / 2 - √((uR - uL) ^ 2 + 4 * kk ^ 2) / 2) _ uL :=
    (((hasDerivAt_id' _).add_const uR).div_const 2).fun_sub ((((((hasDerivAt_id' _).const_sub uR).fun_pow 2).add_const (4 * kk ^ 2)).sqrt (by positivity)).div_const 2)
  have hder2 : HasDerivAt (fun uR ↦ (uL + uR) / 2 - √((uR - uL) ^ 2 + 4 * kk ^ 2) / 2) _ uR :=
    (((hasDerivAt_id' _).const_add uL).div_const 2).fun_sub ((((((hasDerivAt_id' _).sub_const uL).fun_pow 2).add_const (4 * kk ^ 2)).sqrt (by positivity)).div_const 2)
  rw [hder1.deriv, hder2.deriv]
  ring

/-- For positive bias g0 and unbiased splitting d0, the derivative of the gap √(g0²(1 − z)² + d0²) with respect to the fractional bias reduction z, taken at z = 0, is −g0²/√(g0² + d0²). -/
theorem gap_derivative_at_zero_bias_reduction (g0 d0 : ℝ) (hg0 : 0 < g0) (hd0 : 0 < d0) :
    deriv (fun z ↦ √(g0 ^ 2 * (1 - z) ^ 2 + d0 ^ 2)) 0 = (-g0 ^ 2) / √(g0 ^ 2 + d0 ^ 2) := by
  have hder : HasDerivAt (fun z ↦ √(g0 ^ 2 * (1 - z) ^ 2 + d0 ^ 2)) _ 0 :=
    (((((hasDerivAt_id' _).const_sub 1).fun_pow 2).const_mul (g0 ^ 2)).add_const (d0 ^ 2)).sqrt (by positivity)
  rw [hder.deriv]
  ring

end PopulationDifferenceAndGapOfA
